# At fixed electron number, the around-mean-field DFT+U energy with \(J=0\) rises as \(Um^2/(4M)\) relative to the fully localized one

## Where is the spin penalty if a fully polarised half-filled shell has zero energy?

I keep reading that around-mean-field (AMF) double counting in DFT+U disfavours high spin. But take a half-filled d shell with all five electrons spin up. Every up orbital has occupation 1 and every down orbital 0, so nothing deviates from the mean of its own spin and the AMF correction is zero. Now spread the same five electrons evenly, half an electron in each spin orbital. The correction is zero again, although the moment has gone from 5 to 0. So where is the penalty?

## It sits in the difference from the fully localized energy

For \(U>0\) and equal electron number, the AMF energy measured from the fully localized (FLL) energy is higher for the state whose moment is larger in absolute value:

\[
E_{\rm AMF}-E_{\rm FLL}=-\frac U2\Big(N-\frac{N^2}{2M}\Big)+\frac{U m^2}{4M}.
\]

Here \(n_s\) is the occupation matrix of spin \(s\) on \(M\ge 1\) correlated orbitals, \(N_s=\mathrm{Tr}\,n_s\), \(N=N_\uparrow+N_\downarrow\) and \(m=N_\uparrow-N_\downarrow\). The constant \(U\) stands for the screened Coulomb repulsion between two electrons in the shell, taken equal for all pairs. The mean occupation \(N_s/M\) is taken for each spin separately; with the spin-averaged mean \(N/(2M)\) in its place, the \(m^2\) term would be absent. The two energies, each with its double counting already subtracted, are

\[
E_{\rm AMF}=-\frac U2\sum_s \mathrm{Tr}\Big(n_s-\frac{N_s}{M}\Big)^2,\qquad
E_{\rm FLL}=\frac U2\sum_s \mathrm{Tr}(n_s-n_s^2).
\]

The AMF energy alone is ordered by \(|m|\) when the occupations are idempotent, \(n_s^2=n_s\), which means that every natural orbital of the shell is full or empty. Your evenly spread state is not of this kind. Its AMF energy is zero, but its FLL energy is \(UM/4\), and that is where the difference between your two states appears.

**The identity.** Write \(f_s=n_s-(N_s/M)\mathbf 1\) for the fluctuation. It is traceless, since \(\mathrm{Tr}\,\mathbf 1=M\), and

\[
\mathrm{Tr} f_s^2=\mathrm{Tr}\,n_s^2-\frac{2N_s^2}{M}+\frac{N_s^2}{M^2}M=\mathrm{Tr}\,n_s^2-\frac{N_s^2}{M}.
\]

Therefore

\[
E_{\rm AMF}=-\frac U2\sum_s\mathrm{Tr}\,n_s^2+\frac{U}{2M}\sum_s N_s^2,\qquad
E_{\rm FLL}=\frac U2N-\frac U2\sum_s\mathrm{Tr}\,n_s^2 .
\]

On subtraction the terms \(\mathrm{Tr}\,n_s^2\) cancel. Inserting \(\sum_sN_s^2=(N^2+m^2)/2\) gives the stated result.

**The ordering.** For two states with the same \(N\) and moments \(m\) and \(m'\), the differences \(E_{\rm AMF}-E_{\rm FLL}\) are themselves separated by \(U(m'^2-m^2)/(4M)\). For \(U>0\) this is positive exactly when \(|m'|>|m|\). If both states are idempotent, \(E_{\rm FLL}=0\) for each, and the same ordering holds for \(E_{\rm AMF}\).

**The origin of the AMF form.** The Hartree-Fock energy of the repulsion is \(UN_\uparrow N_\downarrow+\frac U2\sum_s(N_s^2-\mathrm{Tr}\,n_s^2)\). Replacing \(n_s\) by \(f_s\) removes every charge term and leaves \(-\frac U2\sum_s\mathrm{Tr}f_s^2=E_{\rm AMF}\).

**When the AMF energy vanishes.** For Hermitian \(n_s\), \(\mathrm{Tr}f_s^2=\sum_{ij}|(f_s)_{ij}|^2\). With \(U\neq0\), the energy is therefore zero exactly when both \(f_s\) vanish, that is, when each spin channel is uniform. Both of your states meet this condition.

**Two electrons in two orbitals.** With both spins up, \(f_s=0\) and \(E_{\rm AMF}=0\). With both electrons in one orbital, each \(f_s=\mathrm{diag}(\tfrac12,-\tfrac12)\) has \(\mathrm{Tr}f_s^2=\tfrac12\), so \(E_{\rm AMF}=-U/2\).

Here are the same statements with their proofs in Lean.

```lean
import Mathlib

open Matrix

namespace AroundMeanField

noncomputable section

variable {ι : Type*} [Fintype ι] [DecidableEq ι]

/-- The number of electrons in one spin channel: the real part of the trace of its
occupation matrix. -/
def electrons (A : Matrix ι ι ℂ) : ℝ := A.trace.re

/-- The deviation of an occupation matrix from the uniform occupation `N_s / M` of its
`M` orbitals, for `M ≥ 1`. -/
def fluct (A : Matrix ι ι ℂ) : Matrix ι ι ℂ :=
  A - ((electrons A / Fintype.card ι : ℝ) : ℂ) • (1 : Matrix ι ι ℂ)

/-- The total electron number `N = N_up + N_down`. -/
def total (n : Fin 2 → Matrix ι ι ℂ) : ℝ := electrons (n 0) + electrons (n 1)

/-- The spin moment `m = N_up - N_down`. -/
def moment (n : Fin 2 → Matrix ι ι ℂ) : ℝ := electrons (n 0) - electrons (n 1)

/-- The Hartree-Fock energy of the on-site repulsion `U`, without exchange parameter `J`. -/
def interaction (U : ℝ) (n : Fin 2 → Matrix ι ι ℂ) : ℝ :=
  U * electrons (n 0) * electrons (n 1)
    + U / 2 * ∑ s, (electrons (n s) ^ 2 - (n s * n s).trace.re)

/-- The around-mean-field energy `-(U/2) ∑ Tr (n_s - N_s/M)²`, for `M ≥ 1` orbitals. -/
def amf (U : ℝ) (n : Fin 2 → Matrix ι ι ℂ) : ℝ :=
  -(U / 2) * ∑ s, (fluct (n s) * fluct (n s)).trace.re

/-- The fully localized energy `(U/2) ∑ Tr (n_s - n_s²)`. -/
def fll (U : ℝ) (n : Fin 2 → Matrix ι ι ℂ) : ℝ :=
  U / 2 * ∑ s, (n s - n s * n s).trace.re

/-- The fluctuation about the uniform occupation carries no net charge. -/
theorem electrons_fluct [Nonempty ι] (A : Matrix ι ι ℂ) : electrons (fluct A) = 0 := by
  have hM : (Fintype.card ι : ℝ) ≠ 0 := Nat.cast_ne_zero.mpr Fintype.card_ne_zero
  have hr : A.trace.re / (Fintype.card ι : ℝ) * (Fintype.card ι : ℝ) = A.trace.re := by
    field_simp
  simp only [fluct, electrons, Matrix.trace_sub, Matrix.trace_smul, Matrix.trace_one,
    smul_eq_mul, Complex.sub_re, Complex.re_ofReal_mul, Complex.natCast_re]
  linarith

/-- The squared fluctuation has trace `Tr n_s² - N_s²/M` (real parts). -/
theorem trace_fluct_sq [Nonempty ι] (A : Matrix ι ι ℂ) :
    (fluct A * fluct A).trace.re
      = (A * A).trace.re - electrons A ^ 2 / Fintype.card ι := by
  have hM : (Fintype.card ι : ℝ) ≠ 0 := Nat.cast_ne_zero.mpr Fintype.card_ne_zero
  have hr : A.trace.re / (Fintype.card ι : ℝ) * (Fintype.card ι : ℝ) = A.trace.re := by
    field_simp
  -- expand the square about a uniform occupation `r`
  have key : ∀ r : ℝ, (A - (r : ℂ) • (1 : Matrix ι ι ℂ)) * (A - (r : ℂ) • (1 : Matrix ι ι ℂ))
      = A * A - (r : ℂ) • A - (r : ℂ) • A + (r : ℂ) • (r : ℂ) • (1 : Matrix ι ι ℂ) := by
    intro r
    simp only [sub_mul, mul_sub, smul_mul_assoc, mul_smul_comm, one_mul, mul_one]
    module
  rw [fluct, key]
  simp only [electrons, Matrix.trace_add, Matrix.trace_sub, Matrix.trace_smul,
    Matrix.trace_one, smul_eq_mul, Complex.add_re, Complex.sub_re, Complex.re_ofReal_mul,
    Complex.natCast_re]
  rw [hr]
  ring

/-- The around-mean-field energy is the Hartree-Fock interaction energy evaluated on the
fluctuations of the occupations. -/
theorem amf_eq_interaction_fluct [Nonempty ι] (U : ℝ) (n : Fin 2 → Matrix ι ι ℂ) :
    amf U n = interaction U (fun s => fluct (n s)) := by
  simp only [amf, interaction, electrons_fluct, Fin.sum_univ_two]
  ring

/-- The around-mean-field and fully localized energies differ by a function of the electron
number and the spin moment alone: `-(U/2)(N - N²/(2M)) + U m²/(4M)`. -/
theorem amf_sub_fll [Nonempty ι] (U : ℝ) (n : Fin 2 → Matrix ι ι ℂ) :
    amf U n - fll U n
      = -(U / 2) * (total n - total n ^ 2 / (2 * Fintype.card ι))
        + U * moment n ^ 2 / (4 * Fintype.card ι) := by
  -- the terms `Tr n_s²` cancel between the two energies
  simp only [amf, fll, trace_fluct_sq, Fin.sum_univ_two, Matrix.trace_sub, Complex.sub_re,
    total, moment, electrons]
  ring

/-- For `U > 0` and equal electron number, the around-mean-field energy measured from the fully
localized one is higher exactly for the state whose spin moment is larger in absolute value. -/
theorem high_spin_disfavoured [Nonempty ι] {U : ℝ} (hU : 0 < U)
    (n n' : Fin 2 → Matrix ι ι ℂ) (hN : total n = total n') :
    amf U n - fll U n < amf U n' - fll U n' ↔ |moment n| < |moment n'| := by
  have hM : (0 : ℝ) < Fintype.card ι := Nat.cast_pos.mpr Fintype.card_pos
  have hc : 0 < U / (4 * (Fintype.card ι : ℝ)) := by positivity
  have e : ∀ x : ℝ, U * x / (4 * (Fintype.card ι : ℝ))
      = U / (4 * (Fintype.card ι : ℝ)) * x := fun x => by ring
  rw [amf_sub_fll, amf_sub_fll, hN, e, e, ← sq_lt_sq]
  constructor
  · intro h
    exact lt_of_mul_lt_mul_left (by linarith) hc.le
  · intro h
    have := mul_lt_mul_of_pos_left h hc
    linarith

/-- For `U > 0`, idempotent occupations and equal electron number, the around-mean-field energy
itself is higher exactly for the state whose spin moment is larger in absolute value. -/
theorem high_spin_disfavoured_of_idempotent [Nonempty ι] {U : ℝ} (hU : 0 < U)
    (n n' : Fin 2 → Matrix ι ι ℂ) (hN : total n = total n')
    (hn : ∀ s, n s * n s = n s) (hn' : ∀ s, n' s * n' s = n' s) :
    amf U n < amf U n' ↔ |moment n| < |moment n'| := by
  -- the fully localized energy vanishes for idempotent occupations
  have h0 : fll U n = 0 := by simp [fll, hn]
  have h1 : fll U n' = 0 := by simp [fll, hn']
  have h := high_spin_disfavoured hU n n' hN
  rwa [h0, h1, sub_zero, sub_zero] at h

omit [DecidableEq ι] in
/-- For a Hermitian matrix, the trace of the square is the sum of the squared moduli of
the entries. -/
theorem trace_sq_of_isHermitian {A : Matrix ι ι ℂ} (hA : A.IsHermitian) :
    (A * A).trace = ((∑ i, ∑ j, Complex.normSq (A i j) : ℝ) : ℂ) := by
  simp only [Matrix.trace, Matrix.diag_apply, Matrix.mul_apply, Complex.ofReal_sum]
  refine Finset.sum_congr rfl fun i _ => Finset.sum_congr rfl fun j _ => ?_
  rw [← hA.apply j i]
  exact Complex.mul_conj _

/-- For Hermitian occupations and `U ≠ 0`, the around-mean-field energy vanishes exactly
when each spin channel fills all orbitals uniformly, whatever the spin moment. -/
theorem amf_eq_zero_iff {U : ℝ} (hU : U ≠ 0) (n : Fin 2 → Matrix ι ι ℂ)
    (hn : ∀ s, (n s).IsHermitian) :
    amf U n = 0 ↔
      ∀ s, n s = ((electrons (n s) / Fintype.card ι : ℝ) : ℂ) • (1 : Matrix ι ι ℂ) := by
  have hH : ∀ s, (fluct (n s)).IsHermitian := by
    intro s
    simp [Matrix.IsHermitian, fluct, Matrix.conjTranspose_sub, Matrix.conjTranspose_smul,
      (hn s).eq]
  have hsq : ∀ s, (fluct (n s) * fluct (n s)).trace.re
      = ∑ i, ∑ j, Complex.normSq (fluct (n s) i j) := by
    intro s
    rw [trace_sq_of_isHermitian (hH s), Complex.ofReal_re]
  have hpos : ∀ s i, 0 ≤ ∑ j, Complex.normSq (fluct (n s) i j) :=
    fun s i => Finset.sum_nonneg fun j _ => Complex.normSq_nonneg _
  constructor
  · intro h s
    have hU2 : -(U / 2) ≠ 0 := neg_ne_zero.mpr (div_ne_zero hU two_ne_zero)
    have h1 := (mul_eq_zero.mp h).resolve_left hU2
    simp only [hsq] at h1
    -- a vanishing sum of squared moduli forces every entry to vanish
    have h2 := (Finset.sum_eq_zero_iff_of_nonneg
      (fun s _ => Finset.sum_nonneg fun i _ => hpos s i)).mp h1 s (Finset.mem_univ s)
    have h3 : fluct (n s) = 0 := by
      ext i j
      have h4 := (Finset.sum_eq_zero_iff_of_nonneg (fun i _ => hpos s i)).mp h2 i
        (Finset.mem_univ i)
      have h5 := (Finset.sum_eq_zero_iff_of_nonneg
        (fun j _ => Complex.normSq_nonneg _)).mp h4 j (Finset.mem_univ j)
      exact Complex.normSq_eq_zero.mp h5
    exact sub_eq_zero.mp h3
  · intro h
    have h0 : ∀ s, fluct (n s) = 0 := fun s => sub_eq_zero.mpr (h s)
    simp [amf, h0]

/-- Two electrons in two orbitals: the around-mean-field energy is `0` when both have spin
up, and `-U/2` when they share one orbital with opposite spins. -/
theorem two_orbital_energies (U : ℝ) :
    amf U ![(1 : Matrix (Fin 2) (Fin 2) ℂ), 0] = 0 ∧
      amf U ![(!![1, 0; 0, 0] : Matrix (Fin 2) (Fin 2) ℂ), !![1, 0; 0, 0]] = -U / 2 := by
  constructor
  · rw [amf, Fin.sum_univ_two, trace_fluct_sq, trace_fluct_sq]
    norm_num [electrons, Matrix.trace_fin_two]
  · rw [amf, Fin.sum_univ_two, trace_fluct_sq, trace_fluct_sq]
    norm_num [electrons, Matrix.trace_fin_two]
    ring

end

end AroundMeanField
```

```lean
#print axioms AroundMeanField.high_spin_disfavoured
#print axioms AroundMeanField.high_spin_disfavoured_of_idempotent
#print axioms AroundMeanField.amf_eq_zero_iff
#print axioms AroundMeanField.two_orbital_energies
```

```
'AroundMeanField.high_spin_disfavoured' depends on axioms: [propext, Classical.choice, Quot.sound]
'AroundMeanField.high_spin_disfavoured_of_idempotent' depends on axioms: [propext, Classical.choice, Quot.sound]
'AroundMeanField.amf_eq_zero_iff' depends on axioms: [propext, Classical.choice, Quot.sound]
'AroundMeanField.two_orbital_energies' depends on axioms: [propext, Classical.choice, Quot.sound]
```

**Reading the statements.** The orbitals are the elements of a finite type `ι`, so \(M\) is `Fintype.card ι`, and `Nonempty ι` says \(M\ge1\). The occupations are `n : Fin 2 → Matrix ι ι ℂ`, with `n 0` for spin up and `n 1` for spin down. There are no blocks coupling the two spins, so the description is collinear. `electrons` is the real part of the trace, which for a Hermitian matrix is the trace itself. `fluct` is \(f_s\), `total` is \(N\), `moment` is \(m\), and `amf` and `fll` are the two energies. `interaction` is the Hartree-Fock energy above, taken as a definition with the exchange parameter \(J\) set to zero.

The identity `amf_sub_fll` holds for every real \(U\) and for arbitrary complex matrices, hence for Hermitian ones. `high_spin_disfavoured` adds \(U>0\) and equal electron number, and `high_spin_disfavoured_of_idempotent` adds idempotence of both states. Hermiticity is assumed only in `amf_eq_zero_iff` and in the lemma `trace_sq_of_isHermitian` that it uses.

The step from here to a real material is the total energy. The theorems compare correction energies at given occupations, while a calculation adds the correction to a density functional and lets the occupations relax. The functional's own exchange usually favours a moment, so the theorems do not decide which spin state wins.

**How the Lean proofs run.** `electrons_fluct` shows that the fluctuation carries no charge, using \((N_s/M)M=N_s\). `trace_fluct_sq` is the squared-trace formula: its `key` expands the square about an arbitrary uniform occupation \(r\), and the traces are then taken term by term. With these two lemmas, `amf_eq_interaction_fluct` and `amf_sub_fll` follow by writing out both spins and letting `ring` do the algebra, including the cancellation of \(\mathrm{Tr}\,n_s^2\).

`high_spin_disfavoured` rewrites both sides with the identity, turns \(|m|<|m'|\) into \(m^2<m'^2\) by `sq_lt_sq`, and cancels the positive factor \(U/(4M)\). The idempotent version sets both FLL energies to zero in that result.

`trace_sq_of_isHermitian` turns the trace of a square into a sum of squared moduli. `amf_eq_zero_iff` applies it to the fluctuations, which are again Hermitian. A vanishing sum of non-negative terms makes each term vanish, first over spins, then over rows, then over entries. `two_orbital_energies` evaluates the example through `trace_fluct_sq`.

**Without idempotence of both states.** Take \(M=2\), \(N=2\) and \(U>0\), and compare \(n_\uparrow=n_\downarrow=\tfrac12\mathbf 1\) with \(n_\uparrow=\mathbf 1\), \(n_\downarrow=0\). The moments are 0 and 2, yet both AMF energies are zero. Idempotence of the high-spin state alone is thus not enough for the ordering of \(E_{\rm AMF}\), even for Hermitian occupations with eigenvalues between 0 and 1. This is your puzzle again, with two orbitals instead of five.

**In a PAW calculation.** The matrices \(n_s\) are obtained by projecting the Kohn-Sham states onto the correlated orbitals of an atom, and the derivative of the correction with respect to \(n_s\) acts back on those states. Differentiating the two definitions gives the potentials

\[
V_s^{\rm AMF}=-U\Big(n_s-\frac{N_s}{M}\Big),\qquad V_s^{\rm FLL}=U\Big(\frac12-n_s\Big).
\]

They differ by the uniform shift \(U(N_s/M-\tfrac12)\). Relative to FLL, AMF therefore raises the up levels against the down levels by \(Um/M\), which works against a positive moment. This derivative is a remark added to the theorems, which concern energies only.

For scale, take six d electrons with integer fillings and an illustrative \(U=4\) eV. The high-spin filling (five up, one down) has \(E_{\rm AMF}=-1.6\) eV, and the low-spin filling (three up, three down) has \(-4.8\) eV. The gap of 3.2 eV is \(Um^2/(4M)\) with \(m=4\) and \(M=5\), whereas FLL gives zero for both. In this \(J=0\) model, the choice of double counting alone changes the spin-state splitting at fixed occupations by that amount.
